import Mathlib

/-!
# Derivatives of the ideal mixing term and the amount ratio in a ternary solution

A ternary solution is one homogeneous phase at fixed temperature and pressure. It contains the amounts n1, n2 and n3 of components 1, 2 and 3, and N = n1 + n2 + n3 is the total amount. The mole fraction of each component is its amount divided by N. The ideal mixing term, divided by RT, is the sum of each amount times the natural logarithm of its mole fraction. Component 1 is added while n2 and n3 stay constant. The mole fraction of component 1 is also written x, and x / (1 − x) is then the amount of component 1 per mole of components 2 and 3 together, n1 / (n2 + n3).
-/

open Real

namespace DerivativesOfTheIdealMixingTerm

/-- The derivative of the ideal mixing term, divided by RT, with respect to the amount of component 1 at constant amounts of components 2 and 3 is the logarithm of the mole fraction of component 1. -/
theorem deriv_ideal_mixing_term_eq_log_mole_fraction (n1 n2 n3 N : ℝ) (hn1 : 0 < n1) (hn2 : 0 < n2) (hn3 : 0 < n3) (eN : N = n1 + n2 + n3) :
    deriv (fun n1 ↦ n1 * log (n1 / (n1 + n2 + n3)) + n2 * log (n2 / (n1 + n2 + n3)) + n3 * log (n3 / (n1 + n2 + n3))) n1 = log (n1 / N) := by
  subst eN
  have hder : HasDerivAt (fun n1 ↦ n1 * log (n1 / (n1 + n2 + n3)) + n2 * log (n2 / (n1 + n2 + n3)) + n3 * log (n3 / (n1 + n2 + n3))) _ n1 :=
    (((hasDerivAt_id' _).fun_mul (((hasDerivAt_id' _).fun_div (((hasDerivAt_id' _).add_const n2).add_const n3) (by positivity)).log (by positivity))).fun_add ((((hasDerivAt_const _ n2).fun_div (((hasDerivAt_id' _).add_const n2).add_const n3) (by positivity)).log (by positivity)).const_mul n2)).fun_add ((((hasDerivAt_const _ n3).fun_div (((hasDerivAt_id' _).add_const n2).add_const n3) (by positivity)).log (by positivity)).const_mul n3)
  rw [hder.deriv]
  field_simp
  ring

/-- The derivative of the amount of component 1 per mole of the other two components, x / (1 − x), with respect to the mole fraction x is 1 / (1 − x)². -/
theorem deriv_amount_ratio_wrt_mole_fraction (x : ℝ) (hx : 0 < x) (hne : 1 - x ≠ 0) (hne1 : (1 - x) ^ 2 ≠ 0) :
    deriv (fun x ↦ x / (1 - x)) x = 1 / (1 - x) ^ 2 := by
  have hder : HasDerivAt (fun x ↦ x / (1 - x)) _ x :=
    (hasDerivAt_id' _).fun_div ((hasDerivAt_id' _).const_sub 1) hne
  rw [hder.deriv]
  ring

end DerivativesOfTheIdealMixingTerm
